import Mathlib

/-!
# Sticking of collapsed resist lines: bending profile, energy and sensitivity to width

Two long resist lines of width Ws and height Hs, with gap Ss and pitch Ps = Ws + Ss, stick together after drying. They are linear elastic plates with plane-strain modulus Ep, clamped at the substrate and bending symmetrically with small slopes. Above the trial height lam they lie in flat contact, each displaced sideways by dl = Ss/2. Below it, the deflection at height z is u(z) = dl·[3(z/lam)² − 2(z/lam)³]. With wa the work to separate unit area of the joint, the energy per unit length relative to upright, separate lines is U = Ep·Ws³·Ss²/(4·lam³) − wa·(Hs − lam). Its minimum, at the unstuck length s, gives wa/Ep = 3·Ws³·Ss²/(4s⁴). At fixed pitch and s, the logarithm of this inferred ratio has the derivative g = 3/Ws − 2/Ss with respect to Ws.
-/

open Real

namespace StickingOfCollapsedResistLinesBending

/-- At the edge of the joint, z = lam, the cubic deflection equals the sideways displacement dl of the top. -/
theorem deflection_at_joint_edge_eq_top_displacement (lam dl : ℝ) (hlam : 0 < lam) (hdl : 0 < dl) :
    dl * (3 * (lam / lam) ^ 2 - 2 * (lam / lam) ^ 3) = dl := by
  field_simp
  ring

/-- The slope du/dz of the cubic deflection is zero at the edge of the joint, z = lam. -/
theorem slope_vanishes_at_joint_edge (lam dl : ℝ) (hlam : 0 < lam) (hdl : 0 < dl) :
    deriv (fun z ↦ dl * (3 * (z / lam) ^ 2 - 2 * (z / lam) ^ 3)) lam = 0 := by
  have hder : HasDerivAt (fun z ↦ dl * (3 * (z / lam) ^ 2 - 2 * (z / lam) ^ 3)) _ lam :=
    (((((hasDerivAt_id' _).div_const lam).fun_pow 2).const_mul 3).fun_sub ((((hasDerivAt_id' _).div_const lam).fun_pow 3).const_mul 2)).const_mul dl
  rw [hder.deriv]
  field_simp
  ring

/-- The derivative of the energy U with respect to the height lam at which the joint begins is wa − 3·Ep·Ws³·Ss²/(4·lam⁴). -/
theorem energy_derivative_wrt_joint_edge_height (lam Ep Ws Ss wa Hs : ℝ) (hlam : 0 < lam) (hEp : 0 < Ep) (hWs : 0 < Ws) (hSs : 0 < Ss)
    (hwa : 0 < wa) (hHs : 0 < Hs) :
    deriv (fun lam ↦ Ep * Ws ^ 3 * Ss ^ 2 / (4 * lam ^ 3) - wa * (Hs - lam)) lam = wa - 3 * Ep * Ws ^ 3 * Ss ^ 2 / (4 * lam ^ 4) := by
  have hder : HasDerivAt (fun lam ↦ Ep * Ws ^ 3 * Ss ^ 2 / (4 * lam ^ 3) - wa * (Hs - lam)) _ lam :=
    ((hasDerivAt_const _ (Ep * Ws ^ 3 * Ss ^ 2)).fun_div (((hasDerivAt_id' _).fun_pow 3).const_mul 4) (by positivity)).fun_sub (((hasDerivAt_id' _).const_sub Hs).const_mul wa)
  rw [hder.deriv]
  field_simp
  ring

/-- When the line width is 3/2 of the gap Ss, the terms 3/Ws and 2/Ss of the width sensitivity g are equal, so g is zero. -/
theorem width_sensitivity_vanishes_at_three_halves_gap (Ss : ℝ) (hSs : 0 < Ss) :
    3 / (3 * Ss / 2) = 2 / Ss := by
  ring

/-- When the line width is 3/5 of the pitch Ps, the terms 3/Ws and 2/(Ps − Ws) of the width sensitivity g are equal, so g is zero. -/
theorem width_sensitivity_vanishes_at_three_fifths_pitch (Ps : ℝ) (hPs : 0 < Ps) (hne : Ps - 3 * Ps / 5 ≠ 0) :
    3 / (3 * Ps / 5) = 2 / (Ps - 3 * Ps / 5) := by
  ring

/-- With the top displaced by Ss/2, the slope du/dz of the cubic deflection at z = lam/2 is 3·Ss/(4·lam). -/
theorem slope_halfway_to_joint_edge (lam Ss : ℝ) (hlam : 0 < lam) (hSs : 0 < Ss) :
    deriv (fun z ↦ Ss / 2 * (3 * (z / lam) ^ 2 - 2 * (z / lam) ^ 3)) (lam / 2) = 3 * Ss / (4 * lam) := by
  have hder : HasDerivAt (fun z ↦ Ss / 2 * (3 * (z / lam) ^ 2 - 2 * (z / lam) ^ 3)) _ (lam / 2) :=
    (((((hasDerivAt_id' _).div_const lam).fun_pow 2).const_mul 3).fun_sub ((((hasDerivAt_id' _).div_const lam).fun_pow 3).const_mul 2)).const_mul (Ss / 2)
  rw [hder.deriv]
  field_simp
  ring

end StickingOfCollapsedResistLinesBending
